import Mathlib

/-!
# Purge time of a chamber with nearly saturated Langmuir walls

Water vapour, an ideal gas of uniform density n, is pumped at constant speed Q, without inflow, from a chamber of volume V and wall area A. The wall has Nₛ independent single-molecule sites per area, sticking probability s on empty sites and residence time tᵣ; v is the mean molecular speed. In the theorems, x = s·v·tᵣ·n/(4Nₛ) is the reduced density, b = A·s·v·tᵣ/(4V) the wall capacity parameter, and w the occupied fraction of sites as an independent variable, obeying tᵣ·dw/dt = x(1 − w) − w. Wall exchange is assumed fast, so the coverage is θ = x/(1 + x). Molecule conservation then gives dx/dt = −x/τ(x), with τ(x) = τ₀[1 + b/(1 + x)²] and τ₀ = V/Q. The linear law θ = x, valid only for x ≪ 1, gives instead τ_lin = τ₀(1 + b). All variables are positive.
-/

open Real

namespace PurgeTimeOfAChamberWith

/-- The slope of the Langmuir coverage θ = x/(1 + x) with respect to the reduced density x is 1/(1 + x)². -/
theorem langmuir_isotherm_slope (x : ℝ) (hx : 0 < x) :
    deriv (fun x ↦ x / (1 + x)) x = 1 / (1 + x) ^ 2 := by
  have hder : HasDerivAt (fun x ↦ x / (1 + x)) _ x :=
    (hasDerivAt_id' _).fun_div ((hasDerivAt_id' _).const_add 1) (by positivity)
  rw [hder.deriv]
  ring

/-- The water content of gas and wall together, x + bθ in units of A·Nₛ/b molecules, has derivative 1 + b/(1 + x)² with respect to x. This is τ(x)/τ₀. -/
theorem total_water_content_slope (x b : ℝ) (hx : 0 < x) (hb : 0 < b) :
    deriv (fun x ↦ x + b * x / (1 + x)) x = 1 + b / (1 + x) ^ 2 := by
  have hder : HasDerivAt (fun x ↦ x + b * x / (1 + x)) _ x :=
    (hasDerivAt_id' _).fun_add (((hasDerivAt_id' _).const_mul b).fun_div ((hasDerivAt_id' _).const_add 1) (by positivity))
  rw [hder.deriv]
  ring

/-- For the Langmuir coverage θ = x/(1 + x), the product (1/θ − 1)·dθ/dx equals 1/(x(1 + x)²), the factor multiplying b in the purge-time integrand τ(x)/(τ₀x). -/
theorem wall_integrand_in_terms_of_coverage (x : ℝ) (hx : 0 < x) :
    ((1 + x) / x - 1) * deriv (fun x ↦ x / (1 + x)) x = 1 / (x * (1 + x) ^ 2) := by
  have hder : HasDerivAt (fun x ↦ x / (1 + x)) _ x :=
    (hasDerivAt_id' _).fun_div ((hasDerivAt_id' _).const_add 1) (by positivity)
  rw [hder.deriv]
  field_simp
  ring

/-- With θ = x/(1 + x), the function ln x + b(ln θ − θ) has derivative (1 + b/(1 + x)²)/x with respect to x, which is the purge-time integrand τ(x)/(τ₀x). -/
theorem purge_time_antiderivative (x b : ℝ) (hx : 0 < x) (hb : 0 < b) :
    deriv (fun x ↦ log x + b * (log (x / (1 + x)) - x / (1 + x))) x = (1 + b / (1 + x) ^ 2) / x := by
  have hder : HasDerivAt (fun x ↦ log x + b * (log (x / (1 + x)) - x / (1 + x))) _ x :=
    ((hasDerivAt_id' _).log (by positivity)).fun_add (((((hasDerivAt_id' _).fun_div ((hasDerivAt_id' _).const_add 1) (by positivity)).log (by positivity)).fun_sub ((hasDerivAt_id' _).fun_div ((hasDerivAt_id' _).const_add 1) (by positivity))).const_mul b)
  rw [hder.deriv]
  field_simp
  ring

/-- At fixed x, the net adsorption rate per site in units of 1/tᵣ, x(1 − w) − w, has derivative −(1 + x) with respect to the coverage w. -/
theorem net_adsorption_rate_slope_in_coverage (x w : ℝ) (hx : 0 < x) (hw : 0 < w) :
    deriv (fun w ↦ x * (1 - w) - w) w = -(1 + x) := by
  have hder : HasDerivAt (fun w ↦ x * (1 - w) - w) _ w :=
    (((hasDerivAt_id' _).const_sub 1).const_mul x).fun_sub (hasDerivAt_id' _)
  rw [hder.deriv]
  ring

/-- The integrand of the linear law's excess purge time in units of τ₀b, namely (τ_lin − τ(x))/(τ₀bx) = (1 − 1/(1 + x)²)/x, equals (2 + x)/(1 + x)². -/
theorem excess_purge_time_integrand (x : ℝ) (hx : 0 < x) :
    (1 - 1 / (1 + x) ^ 2) / x = (2 + x) / (1 + x) ^ 2 := by
  field_simp
  ring

/-- In units of τ₀, the Langmuir decay time τ(x) multiplied by (1 + x)² exceeds the linear-law decay time τ_lin by exactly x(2 + x). -/
theorem scaled_decay_time_minus_linear_decay_time (x b : ℝ) (hx : 0 < x) (hb : 0 < b) :
    (1 + x) ^ 2 * (1 + b / (1 + x) ^ 2) - (1 + b) = x * (2 + x) := by
  field_simp
  ring

end PurgeTimeOfAChamberWith
